import Mathlib

/-!
# Profile of the order parameter at nucleation in a narrow superconducting wedge

A superconducting wedge with small opening angle al (in radians) borders an insulator and lies in a uniform field H parallel to its edge. Here r is the physical distance from the edge, Bs = μ₀H is the applied flux density, Ps = Φ₀ = h/2e is the flux quantum, and xs is the Ginzburg–Landau coherence length ξ. All are positive. The magnetic length ℓ is given by 1/ℓ² = 2π·Bs/Ps.

Two leading-order results of the linearised Ginzburg–Landau equation for small al are taken as premises. The lowest mode has the profile |ψ| ∝ exp(−al·(r/ℓ)²/(4√3)). Superconductivity nucleates at the field Hₙ = (√3/al)·Hc₂, where μ₀Hc₂ = Ps/(2π·xs²). The theorems are algebraic identities for the decay exponent, the quantity E in |ψ| ∝ exp(−E).
-/

open Real

namespace ProfileOfTheOrderParameterAt

/-- With 1/ℓ² = 2π·Bs/Ps, the decay exponent al·(r/ℓ)²/(4√3) equals π·al·Bs·r²/(2√3·Ps). -/
theorem decay_exponent_in_terms_of_applied_field (al r Bs Ps : ℝ) (hal : 0 < al) (hr : 0 < r) (hBs : 0 < Bs) (hPs : 0 < Ps) :
    al * r ^ 2 * (2 * π * Bs / Ps) / (4 * √3) = π * al * Bs * r ^ 2 / (2 * √3 * Ps) := by
  ring

/-- At the leading-order nucleation field, Bs = √3·Ps/(2π·xs²·al), the decay exponent π·al·Bs·r²/(2√3·Ps) equals r²/(4·xs²), which is independent of the wedge angle. -/
theorem decay_exponent_at_leading_order_nucleation_field (al r Ps xs : ℝ) (hal : 0 < al) (hr : 0 < r) (hPs : 0 < Ps) (hxs : 0 < xs) :
    π * al * (√3 * Ps / (2 * π * xs ^ 2 * al)) * r ^ 2 / (2 * √3 * Ps) = r ^ 2 / (4 * xs ^ 2) := by
  field_simp
  ring

end ProfileOfTheOrderParameterAt
